import Mathlib

/-!
# Resistance of a tilted uniaxial grain between equipotential contacts

A steady current flows along x through a rectangular metal grain (length L, width w) with insulating sides and equipotential end contacts. Its resistivity tensor ρ is uniform, symmetric, positive and uniaxial, the axis tilted in the xy plane. The coupling is kap = ρxy/√(ρxx·ρyy), taken positive. With s = √(ρxx/ρyy), the scaled coordinates are X = s·x/w and Y = y/w, and the scaled length is lm = s·L/w, with contacts at X = ±lm/2.

The normalized stream function ψ = Y + kap·v, with v vanishing at Y = 0 and 1, minimizes the integral of the scaled Joule heat density Q = (∂ψ/∂X)² + (∂ψ/∂Y)² − 2·kap·(∂ψ/∂X)·(∂ψ/∂Y). Here p = ∂v/∂X, q = ∂v/∂Y, and nn indexes the modes sin(nn·π·Y) of v. The coefficient ff is defined by the resistance R = R₀·[1 − kap²·ff + O(kap⁴)], where R₀ assumes uniform straight current.
-/

open Real

namespace ResistanceOfATiltedUniaxialGrain

/-- For ψ = Y + kap·v, whose derivatives in X and Y are kap·p and 1 + kap·q, the scaled Joule heat density Q equals 1 + 2·kap·q + kap²·(p² + q² − 2p) − 2·kap³·p·q. -/
theorem joule_heat_density_expansion_in_coupling (p q kap : ℝ) (hkap : 0 < kap) :
    (kap * p) ^ 2 + (1 + kap * q) ^ 2 - 2 * kap * (kap * p) * (1 + kap * q) = 1 + 2 * kap * q + kap ^ 2 * (p ^ 2 + q ^ 2 - 2 * p) - 2 * kap ^ 3 * p * q := by
  ring

/-- For positive nn and lm, the mode amplitude 4·sinh(nn·π·X)/(nn²·π²·cosh(nn·π·lm/2)) has X-derivative 4/(nn·π) at the contact X = lm/2. -/
theorem mode_amplitude_slope_at_contact (lm nn : ℝ) (hlm : 0 < lm) (hnn : 0 < nn) :
    deriv (fun X ↦ 4 * sinh (nn * π * X) / (nn ^ 2 * π ^ 2 * cosh (nn * π * lm / 2))) (lm / 2) = 4 / (nn * π) := by
  have hder : HasDerivAt (fun X ↦ 4 * sinh (nn * π * X) / (nn ^ 2 * π ^ 2 * cosh (nn * π * lm / 2))) _ (lm / 2) :=
    (((hasDerivAt_id' _).const_mul (nn * π)).sinh.const_mul 4).div_const (nn ^ 2 * π ^ 2 * cosh (nn * π * lm / 2))
  rw [hder.deriv]
  field_simp

/-- A resistance ratio R/R₀ of (1 − kap²)/(1 − kap²·(1 − ff)) corresponds to a fractional reduction 1 − R/R₀ of kap²·ff/(1 − kap²·(1 − ff)), for positive kap and ff and a nonzero denominator. -/
theorem fractional_reduction_from_resistance_ratio (kap ff : ℝ) (hkap : 0 < kap) (hff : 0 < ff) (hne : 1 - kap ^ 2 * (1 - ff) ≠ 0) :
    1 - (1 - kap ^ 2) / (1 - kap ^ 2 * (1 - ff)) = kap ^ 2 * ff / (1 - kap ^ 2 * (1 - ff)) := by
  field_simp
  ring

end ResistanceOfATiltedUniaxialGrain
